import Mathlib

/-!
# Effective capacitance and stored energy of a charge soliton

In an infinite chain of identical conducting islands, neighbouring islands are coupled by a capacitance a, and each island is coupled to a grounded conductor by a capacitance b. There are no other capacitances, no bias and no offset charges. One island carries an extra electron and the others are neutral. The charges are fixed, and the potential vanishes far from the electron.

The potential of the charged island is V₀. From each island to the next one further out, the potential is multiplied by y, where 0 < y < 1 and b/a = (1 − y)²/y. The effective capacitance √(b² + 4ab) is the charge of the charged island divided by V₀.
-/

open Real

namespace EffectiveCapacitanceAndStoredEnergyOf

/-- The square of the effective capacitance, b² + 4ab, equals the square of b + 2a, the capacitance with both neighbours held at zero potential, minus 4a². -/
theorem effective_capacitance_sq_eq_sub (a b : ℝ) (ha : 0 < a) (hb : 0 < b) :
    b ^ 2 + 4 * a * b = (b + 2 * a) ^ 2 - 4 * a ^ 2 := by
  ring

/-- In units of aV₀²/2, the energy stored in the capacitors to ground (first term) and the energy stored in the capacitors between islands (second term) add up to 1/y − y. -/
theorem ground_energy_add_junction_energy (y : ℝ) (hy : 0 < y) (hne : 1 - y ^ 2 ≠ 0) :
    (1 - y) ^ 2 / y * (1 + y ^ 2) / (1 - y ^ 2) + 2 * (1 - y) / (1 + y) = 1 / y - y := by
  field_simp
  ring

end EffectiveCapacitanceAndStoredEnergyOf
